import Mathlib

/-!
# Strain and interdiffusion in a Si/SiGe superlattice

Ge and Si interdiffuse along the normal z of a (001) Si/SiGe superlattice. A layer has elastic constants ca = C₁₁ and cb = C₁₂, in-plane strain ep and no normal stress.

x is the Ge fraction, G = ∂x/∂z, th = kT, DG and DS are the tracer diffusivities of Ge and Si, and f2 is the second x-derivative of the free energy per atom without elastic energy. jGe and jSi are the fluxes relative to the crystal lattice, times the atomic volume, in layers that stay stress-free.

q is the interdiffusion coefficient, L the period, t the time, and amp the amplitude of the first Fourier component of x, relative to its value at t = 0.

If the in-plane spacing is frozen, s is the composition with that stress-free spacing, Sa the amplitude of its modulation along z, and b(x − s)² the elastic energy per atom.
-/

open Real

namespace StrainAndInterdiffusionInASi

/-- With the normal strain −2·cb·ep/ca, the elastic energy density of the cubic layer is (ca + cb − 2·cb²/ca)·ep². -/
theorem elastic_energy_density_of_biaxially_strained_layer (ca cb ep : ℝ) (hca : 0 < ca) (hcb : 0 < cb) (hep : 0 < ep) :
    ca * (2 * ep ^ 2 + ((-2) * cb * ep / ca) ^ 2) / 2 + cb * (ep ^ 2 + 2 * ep * ((-2) * cb * ep / ca)) = (ca + cb - 2 * cb ^ 2 / ca) * ep ^ 2 := by
  field_simp
  ring

/-- In the frame without net atomic flow, the Ge flux times the atomic volume is −[(1 − x)·DG + x·DS]·x(1 − x)·f2·G/th. -/
theorem ge_flux_in_frame_without_net_atomic_flow (x th DG DS G f2 jGe jSi : ℝ) (hx : 0 < x) (hth : 0 < th) (hDG : 0 < DG) (hDS : 0 < DS)
    (hG : 0 < G) (hf2 : 0 < f2) (ejGe : jGe = (-x) * DG * (1 - x) * f2 * G / th)
    (ejSi : jSi = (1 - x) * DS * x * f2 * G / th) :
    jGe - x * (jGe + jSi) = (-((1 - x) * DG + x * DS)) * x * (1 - x) * f2 * G / th := by
  subst ejSi ejGe
  ring

/-- For a composition amplitude that decays as exp(−q(2π/L)²t), the logarithmic time derivative of its square is −8π²q/L². -/
theorem log_derivative_of_squared_amplitude (q t L amp : ℝ) (hq : 0 < q) (ht : 0 < t) (hL : 0 < L)
    (eamp : amp = exp ((-q) * (2 * π / L) ^ 2 * t)) :
    deriv (fun t ↦ (exp ((-q) * (2 * π / L) ^ 2 * t)) ^ 2) t / amp ^ 2 = (-8) * π ^ 2 * q / L ^ 2 := by
  subst eamp
  have hder : HasDerivAt (fun t ↦ (exp ((-q) * (2 * π / L) ^ 2 * t)) ^ 2) _ t :=
    ((hasDerivAt_id' _).const_mul ((-q) * (2 * π / L) ^ 2)).exp.fun_pow 2
  rw [hder.deriv]
  field_simp
  ring

/-- The first-order interdiffusion flux at composition amplitude A is proportional to (f2 + 2b)·A − 2b·Sa. This factor is zero at A = 2b·Sa/(f2 + 2b). -/
theorem flux_factor_vanishes_at_residual_amplitude (b f2 Sa : ℝ) (hb : 0 < b) (hf2 : 0 < f2) (hSa : 0 < Sa) :
    (f2 + 2 * b) * (2 * b * Sa / (f2 + 2 * b)) - 2 * b * Sa = 0 := by
  field_simp
  ring

end StrainAndInterdiffusionInASi
